import Mathlib

/-!
# Valence moment ratios of a binary electrolyte

A fully dissociated binary salt is modelled as point ions in a dielectric continuum. In the theorems, zp is the cation valence and zm is the magnitude of the anion valence, so the signed valences are zp and −zm, with zp and zm positive real numbers. The valence moments are Sₘ = Σᵢ nᵢzᵢᵐ, where nᵢ are the number densities and zᵢ the signed valences. Electroneutrality makes the cation and anion densities proportional to zm and zp respectively. The common factor cancels in ratios of moments, and the theorems are written with it removed. The ratios q = S₃/S₂ and p = S₄/S₂ enter the equation for the decay constant of the pair correlations in a model that couples a charge mode to a squared-charge mode. The theorems are the algebraic simplifications of these two ratios.
-/

open Real

namespace ValenceMomentRatiosOfABinary

/-- For an electroneutral binary salt, the ratio q = S₃/S₂ equals zp − zm, the cation valence minus the magnitude of the anion valence. -/
theorem third_to_second_moment_ratio_eq_valence_difference (zp zm : ℝ) (hzp : 0 < zp) (hzm : 0 < zm) :
    (zm * zp ^ 3 - zp * zm ^ 3) / (zm * zp ^ 2 + zp * zm ^ 2) = zp - zm := by
  field_simp
  ring

/-- For an electroneutral binary salt, the ratio p = S₄/S₂ equals zp² − zp·zm + zm². -/
theorem fourth_to_second_moment_ratio_eq_quadratic_in_valences (zp zm : ℝ) (hzp : 0 < zp) (hzm : 0 < zm) :
    (zm * zp ^ 4 + zp * zm ^ 4) / (zm * zp ^ 2 + zp * zm ^ 2) = zp ^ 2 - zp * zm + zm ^ 2 := by
  field_simp
  ring

end ValenceMomentRatiosOfABinary
